import Mathlib

/-!
# Sensing instant of a resistive content-addressable memory: two derivatives

A match line carries N ohmic cells in parallel to ground. A cell has the conductance G_off if its stored bit matches the searched bit, and the higher conductance G_on if it does not. The line is a single node of capacitance N·c, with c the capacitance per cell; it is precharged and then discharges through the cells alone. The symbol x = (G_on − G_off)/(N·G_off) > 0 is the relative excess of the line conductance with one mismatch over that with a full match. The voltage gap between these two cases is largest at the time (c/G_off)·ln(1 + x)/x after release, the best sensing instant. In the theorems, log is the natural logarithm.
-/

open Real

namespace SensingInstantOfAResistiveContent

/-- For a relative conductance excess x > 0, the difference ln(1 + x) − x/(1 + x) has the derivative x/(1 + x)² with respect to x. -/
theorem deriv_log_one_add_sub_div_one_add (x : ℝ) (hx : 0 < x) :
    deriv (fun x ↦ log (1 + x) - x / (1 + x)) x = x / (1 + x) ^ 2 := by
  have hder : HasDerivAt (fun x ↦ log (1 + x) - x / (1 + x)) _ x :=
    (((hasDerivAt_id' _).const_add 1).log (by positivity)).fun_sub ((hasDerivAt_id' _).fun_div ((hasDerivAt_id' _).const_add 1) (by positivity))
  rw [hder.deriv]
  field_simp
  ring

/-- The best sensing instant in units of c/G_off, ln(1 + x)/x, has the derivative [x/(1 + x) − ln(1 + x)]/x² with respect to the relative conductance excess x, for x > 0. -/
theorem deriv_scaled_best_sensing_instant (x : ℝ) (hx : 0 < x) :
    deriv (fun x ↦ log (1 + x) / x) x = (x / (1 + x) - log (1 + x)) / x ^ 2 := by
  have hder : HasDerivAt (fun x ↦ log (1 + x) / x) _ x :=
    (((hasDerivAt_id' _).const_add 1).log (by positivity)).fun_div (hasDerivAt_id' _) (by positivity)
  rw [hder.deriv]
  ring

end SensingInstantOfAResistiveContent
